import Mathlib

/-!
# Two identities for diffuse scattering from a rough surface

A scalar wave of vacuum wavenumber k and unit amplitude meets a slightly rough medium with refractive index n, where n² = 1 − χ. For the flat surface, k1 and k2 are the normal wavenumbers in vacuum and in the medium, here real and positive. The reflection amplitude is r = (k1 − k2)/(k1 + k2), the transmission amplitude T = 2·k1/(k1 + k2).

To first order in the surface height, the wave scattered at grazing exit angle a has Fourier amplitude of modulus g/(2k sin a). Here g = k²·|χ|·|Tᵢ|·|T_f|·|h̃|, with Tᵢ and T_f the transmission amplitudes at the incidence and exit angles, and h̃ the Fourier transform of the height at the lateral wavevector transfer. The lateral wavevector area per solid angle is k² sin a, the normal exit wavenumber is k sin a, the incident flux density is k, and 1/(4π²) comes from Parseval's theorem.
-/

open Real

namespace TwoIdentitiesForDiffuseScatteringFrom

/-- For real positive normal wavenumbers, the flat-surface reflection and transmission amplitudes satisfy 1 + r = T, the condition for continuity of the wave at the surface. -/
theorem one_add_reflection_eq_transmission (k1 k2 : ℝ) (hk1 : 0 < k1) (hk2 : 0 < k2) :
    1 + (k1 - k2) / (k1 + k2) = 2 * k1 / (k1 + k2) := by
  field_simp
  ring

/-- The expression for the scattered power per solid angle over the incident flux density, (k² sin a)·(k sin a)·(g/(2k sin a))²/(4π²k), equals g²/(16π²) for positive k, g and a with sin a ≠ 0. -/
theorem scattered_power_per_solid_angle_over_incident_flux (k g a : ℝ) (hk : 0 < k) (hg : 0 < g) (ha : 0 < a) (hne : 2 * k * sin a ≠ 0) :
    k ^ 2 * sin a * k * sin a * (g / (2 * k * sin a)) ^ 2 / (4 * π ^ 2 * k) = g ^ 2 / (16 * π ^ 2) := by
  grind

end TwoIdentitiesForDiffuseScatteringFrom
